import Mathlib

/-!
# Sensitivity of the inferred scrambled fraction of a beam to two power readings

A turbulence-distorted light beam is coupled from several orthogonal free-space modes into a waveguide with one guided mode. The guided power is read in three runs with the same incident power: xa for the undistorted beam, which occupies a single mode, xb for power spread equally and incoherently over all modes, and xc for the turbulent beam. The turbulent beam is modelled as an incoherent mixture of the first two cases, and ratio = (xa − xc)/(xa − xb) is the inferred fraction of its power that is spread equally over all modes (the scrambled fraction). The three readings are positive, and xa differs from xb.
-/

open Real

namespace SensitivityOfTheInferredScrambledFraction

/-- The derivative of the inferred scrambled fraction with respect to the undistorted-beam reading xa, with the other two readings held fixed, is (1 − ratio)/(xa − xb). -/
theorem deriv_scrambled_fraction_wrt_undistorted_reading (xa xb xc ratio : ℝ) (hxa : 0 < xa) (hxb : 0 < xb) (hxc : 0 < xc) (hne : xa - xb ≠ 0)
    (eratio : ratio = (xa - xc) / (xa - xb)) :
    deriv (fun xa ↦ (xa - xc) / (xa - xb)) xa = (1 - ratio) / (xa - xb) := by
  subst eratio
  have hder : HasDerivAt (fun xa ↦ (xa - xc) / (xa - xb)) _ xa :=
    ((hasDerivAt_id' _).sub_const xc).fun_div ((hasDerivAt_id' _).sub_const xb) hne
  rw [hder.deriv]
  field_simp

/-- The derivative of the inferred scrambled fraction with respect to the equal-spread reading xb, with the other two readings held fixed, is ratio/(xa − xb). -/
theorem deriv_scrambled_fraction_wrt_equal_spread_reading (xa xb xc ratio : ℝ) (hxa : 0 < xa) (hxb : 0 < xb) (hxc : 0 < xc) (hne : xa - xb ≠ 0)
    (eratio : ratio = (xa - xc) / (xa - xb)) :
    deriv (fun xb ↦ (xa - xc) / (xa - xb)) xb = ratio / (xa - xb) := by
  subst eratio
  have hder : HasDerivAt (fun xb ↦ (xa - xc) / (xa - xb)) _ xb :=
    (hasDerivAt_const _ (xa - xc)).fun_div ((hasDerivAt_id' _).const_sub xa) hne
  rw [hder.deriv]
  field_simp
  ring

end SensitivityOfTheInferredScrambledFraction
